import Mathlib

/-!
# Steady states of a silicon deposit etched by F₂ with linear heat loss

A silicon deposit at uniform temperature T is removed by F₂ in nitrogen; gas and chamber walls are at T₀. Surface attack is first order in F₂ with rate constant k = A·exp(−E/(RT)), in series with film transport with mass-transfer coefficient k_m. The F₂ flux per unit area is J, and the bulk concentration is C₀. Heat q is released per mole of F₂ and, where linear heat loss is assumed, leaves as h(T − T₀) per unit area.

The symbols are xx = J/(k_m C₀), the flux relative to its transport limit; tt = T/T₀; gg = E/(RT₀); aa = A/k_m; and bb = q k_m C₀/(h T₀). Linear heat loss gives tt = 1 + bb·xx, and the steady states then satisfy ln aa = ln(xx/(1 − xx)) + gg/(1 + bb·xx).
-/

open Real

namespace SteadyStatesOfASiliconDeposit

/-- With linear heat loss, the derivative of ln(A/k_m) with respect to the relative flux xx along the steady states is 1/(xx(1 − xx)) − gg·bb/(1 + bb·xx)². -/
theorem deriv_log_prefactor_along_steady_states (xx bb gg : ℝ) (hxx : 0 < xx) (hbb : 0 < bb) (hgg : 0 < gg) (hne : 1 - xx ≠ 0)
    (hne1 : xx * (1 - xx) ≠ 0) :
    deriv (fun xx ↦ log (xx / (1 - xx)) + gg / (1 + bb * xx)) xx = 1 / (xx * (1 - xx)) - gg * bb / (1 + bb * xx) ^ 2 := by
  have hder : HasDerivAt (fun xx ↦ log (xx / (1 - xx)) + gg / (1 + bb * xx)) _ xx :=
    (((hasDerivAt_id' _).fun_div ((hasDerivAt_id' _).const_sub 1) hne).log (by positivity)).fun_add ((hasDerivAt_const _ gg).fun_div (((hasDerivAt_id' _).const_mul bb).const_add 1) (by positivity))
  rw [hder.deriv]
  field_simp
  ring

/-- The relative flux, written as aa·exp(−gg/tt)/(1 + aa·exp(−gg/tt)), has the derivative (gg/tt²)·aa·exp(−gg/tt)/(1 + aa·exp(−gg/tt))² with respect to the reduced temperature tt at constant aa and gg. -/
theorem deriv_relative_flux_wrt_reduced_temperature (gg tt aa : ℝ) (hgg : 0 < gg) (htt : 0 < tt) (haa : 0 < aa) :
    deriv (fun tt ↦ aa * exp ((-gg) / tt) / (1 + aa * exp ((-gg) / tt))) tt = gg / tt ^ 2 * aa * exp ((-gg) / tt) / (1 + aa * exp ((-gg) / tt)) ^ 2 := by
  have hder : HasDerivAt (fun tt ↦ aa * exp ((-gg) / tt) / (1 + aa * exp ((-gg) / tt))) _ tt :=
    (((hasDerivAt_const _ (-gg)).fun_div (hasDerivAt_id' _) (by positivity)).exp.const_mul aa).fun_div ((((hasDerivAt_const _ (-gg)).fun_div (hasDerivAt_id' _) (by positivity)).exp.const_mul aa).const_add 1) (by positivity)
  rw [hder.deriv]
  ring

/-- For linear heat loss, the square of the reduced temperature 1 + bb·xx exceeds 4(1 + bb)·xx(1 − xx) by exactly the square of 1 − (2 + bb)·xx. -/
theorem reduced_temperature_sq_sub_eq_sq (xx bb : ℝ) (hxx : 0 < xx) (hbb : 0 < bb) :
    (1 + bb * xx) ^ 2 - 4 * (1 + bb) * xx * (1 - xx) = (1 - (2 + bb) * xx) ^ 2 := by
  ring

end SteadyStatesOfASiliconDeposit
